import Mathlib

/-!
# Two-point Anderson mixing and the secant method

A self-consistent calculation maps input x to output g(x), with residual F = g(x) − x. From two iterates, with ΔF = Fₙ − Fₙ₋₁ ≠ 0, Anderson mixing forms x̄ = xₙ − θ(xₙ − xₙ₋₁) and F̄ = Fₙ − θΔF, chooses θ to minimise |F̄|², and steps to x̄ + βF̄.

In three dimensions, f1, f2, f3 are the components of Fₙ, d1, d2, d3 those of ΔF, and th is θ. In one dimension, xa = xₙ₋₁, xb = xₙ, Fa = Fₙ₋₁, Fb = Fₙ, bb is the mixing parameter β, and th1 = FₙΔF/(ΔF)² is the chosen θ.

Near a root x* with F′ and F″ nonzero, Lₙ = −ln|C(xₙ − x*)|, where C = F″(x*)/(2F′(x*)), obeys Lₙ₊₁ = Lₙ + Lₙ₋₁ asymptotically. La and Lb denote Lₙ₋₁ and Lₙ, and p = (1 + √5)/2.
-/

open Real

namespace TwoPointAndersonMixingAndThe

/-- In three dimensions with ΔF ≠ 0, the derivative of |Fₙ − θΔF|² with respect to θ vanishes at θ = Fₙ·ΔF/|ΔF|². -/
theorem squared_residual_stationary_at_anderson_coefficient (f1 f2 f3 d1 d2 d3 : ℝ) (hne : d1 ^ 2 + d2 ^ 2 + d3 ^ 2 ≠ 0) :
    deriv (fun th ↦ (f1 - th * d1) ^ 2 + (f2 - th * d2) ^ 2 + (f3 - th * d3) ^ 2) ((f1 * d1 + f2 * d2 + f3 * d3) / (d1 ^ 2 + d2 ^ 2 + d3 ^ 2)) = 0 := by
  have hder : HasDerivAt (fun th ↦ (f1 - th * d1) ^ 2 + (f2 - th * d2) ^ 2 + (f3 - th * d3) ^ 2) _ ((f1 * d1 + f2 * d2 + f3 * d3) / (d1 ^ 2 + d2 ^ 2 + d3 ^ 2)) :=
    (((((hasDerivAt_id' _).mul_const d1).const_sub f1).fun_pow 2).fun_add ((((hasDerivAt_id' _).mul_const d2).const_sub f2).fun_pow 2)).fun_add ((((hasDerivAt_id' _).mul_const d3).const_sub f3).fun_pow 2)
  rw [hder.deriv]
  field_simp
  ring

/-- In one dimension, for two distinct positive residuals, the mixed residual F̄ = Fₙ − θΔF is zero at θ = FₙΔF/(ΔF)². -/
theorem mixed_residual_vanishes_in_one_dimension (Fa Fb th1 : ℝ) (hFa : 0 < Fa) (hFb : 0 < Fb) (hne : (Fb - Fa) ^ 2 ≠ 0)
    (eth1 : th1 = Fb * (Fb - Fa) / (Fb - Fa) ^ 2) :
    Fb - th1 * (Fb - Fa) = 0 := by
  subst eth1
  grind

/-- In one dimension, for positive iterates, distinct positive residuals and any positive β, the Anderson step x̄ + βF̄ equals the secant step xₙ − Fₙ(xₙ − xₙ₋₁)/ΔF, which does not contain β. -/
theorem anderson_step_eq_secant_step_in_one_dimension (xa xb Fa Fb bb th1 : ℝ) (hxa : 0 < xa) (hxb : 0 < xb) (hFa : 0 < Fa) (hFb : 0 < Fb)
    (hbb : 0 < bb) (hne : (Fb - Fa) ^ 2 ≠ 0) (hne1 : Fb - Fa ≠ 0)
    (eth1 : th1 = Fb * (Fb - Fa) / (Fb - Fa) ^ 2) :
    xb - th1 * (xb - xa) + bb * (Fb - th1 * (Fb - Fa)) = xb - Fb * (xb - xa) / (Fb - Fa) := by
  subst eth1
  field_simp
  ring

/-- If Lₙ₊₁ is taken to be exactly Lₙ + Lₙ₋₁, then Lₙ₊₁ − pLₙ = −(Lₙ − pLₙ₋₁)/p for the golden ratio p. -/
theorem fibonacci_step_scales_log_error_difference_by_neg_inv_golden_ratio (La Lb p : ℝ) (ep : p = (1 + √5) / 2) :
    Lb + La - p * Lb = (-(Lb - p * La)) / p := by
  subst ep
  grind

end TwoPointAndersonMixingAndThe
